import Mathlib

/-!
# Gain slopes of a Fabry–Perot amplifier

A Fabry–Perot amplifier has two lossless facets with power reflectivities R₁ and R₂. Light gains a factor Gₛ in power on each pass, and the round trips add up as fields to give the transmitted power gain G.

In the theorems, x = ln Gₛ is the natural logarithm of the single-pass power gain, a = √(R₁R₂), and ph is the single-pass phase, including half of the sum of the two reflection phases. The product a·exp x is the loop gain g, and a round trip multiplies the field by g·exp(2i·ph). The differentiated functions are ln G without the constant term ln((1 − R₁)(1 − R₂)). The derivatives are taken with respect to x, with the reflectivities and the phase held fixed. A transmission peak has sin ph = 0, a valley sin² ph = 1.
-/

open Real

namespace GainSlopesOfAFabryPerot

/-- At a fixed phase, the derivative of ln G with respect to ln Gₛ is (1 − g²)/D, where D = 1 − 2g cos(2 ph) + g² is nonzero. -/
theorem deriv_log_gain_at_fixed_phase (ph a x : ℝ) (hph : 0 < ph) (ha : 0 < a) (hx : 0 < x)
    (hne : 1 - 2 * a * exp x * cos (2 * ph) + a ^ 2 * exp (2 * x) ≠ 0) :
    deriv (fun x ↦ x - log (1 - 2 * a * exp x * cos (2 * ph) + a ^ 2 * exp (2 * x))) x = (1 - a ^ 2 * exp (2 * x)) / (1 - 2 * a * exp x * cos (2 * ph) + a ^ 2 * exp (2 * x)) := by
  have hder : HasDerivAt (fun x ↦ x - log (1 - 2 * a * exp x * cos (2 * ph) + a ^ 2 * exp (2 * x))) _ x :=
    (hasDerivAt_id' _).fun_sub ((((((hasDerivAt_id' _).exp.const_mul (2 * a)).mul_const (cos (2 * ph))).const_sub 1).fun_add (((hasDerivAt_id' _).const_mul 2).exp.const_mul (a ^ 2))).log hne)
  rw [hder.deriv]
  field_simp
  ring

/-- At a transmission peak, the derivative of ln G with respect to ln Gₛ is (1 + g)/(1 − g), for g ≠ 1. -/
theorem deriv_log_gain_at_peak (a x : ℝ) (ha : 0 < a) (hx : 0 < x) (hne : 1 - a * exp x ≠ 0) :
    deriv (fun x ↦ x - 2 * log (1 - a * exp x)) x = (1 + a * exp x) / (1 - a * exp x) := by
  have hder : HasDerivAt (fun x ↦ x - 2 * log (1 - a * exp x)) _ x :=
    (hasDerivAt_id' _).fun_sub (((((hasDerivAt_id' _).exp.const_mul a).const_sub 1).log hne).const_mul 2)
  rw [hder.deriv]
  field_simp
  ring

/-- At a transmission valley, the derivative of ln G with respect to ln Gₛ is (1 − g)/(1 + g). -/
theorem deriv_log_gain_at_valley (a x : ℝ) (ha : 0 < a) (hx : 0 < x) :
    deriv (fun x ↦ x - 2 * log (1 + a * exp x)) x = (1 - a * exp x) / (1 + a * exp x) := by
  have hder : HasDerivAt (fun x ↦ x - 2 * log (1 + a * exp x)) _ x :=
    (hasDerivAt_id' _).fun_sub (((((hasDerivAt_id' _).exp.const_mul a).const_add 1).log (by positivity)).const_mul 2)
  rw [hder.deriv]
  field_simp
  ring

end GainSlopesOfAFabryPerot
